import Mathlib

/-!
# Surge flow from a precursor line after a vent-to-run switch

A precursor line of volume v is switched from the vent to the run manifold (pressure pr) at fixed molar feed f. The gas is ideal and isothermal, with th = RT (gas constant times temperature). The line pressure p is uniform, and the walls neither store nor consume precursor. The mole balance is (v/th)·dp/dt = f − J, where t is the time since switching and J the molar flow of mixture into the manifold; J − f is the surge flow. The pressure offset d is the line pressure at switching minus its final steady value.

A linear valve of conductance gg has J = gg·(p − pr), steady pressure pr + f/gg and line pressure pline. A quadratic valve has J = k·(p² − pr²), steady pressure pf and line pressure pq, so f − J = −k·(pq² − pf²); uu is a dimensionless, exponentially decaying auxiliary quantity.
-/

open Real

namespace SurgeFlowFromAPrecursorLine

/-- With zero pressure offset, the line is at the steady pressure pr + f/gg and the flow through the linear valve equals the feed, so the surge flow is zero. -/
theorem linear_valve_no_surge_at_zero_offset (v th gg f pr t : ℝ) (hv : 0 < v) (hth : 0 < th) (hgg : 0 < gg) (hf : 0 < f)
    (hpr : 0 < pr) (ht : 0 < t) :
    gg * (pr + f / gg + 0 * exp ((-gg) * th * t / v) - pr) - f = 0 := by
  field_simp
  ring

/-- For a positive offset d and t > 0, the line pressure pline = pr + f/gg + d·exp(−gg·th·t/v) satisfies the mole balance with a linear valve: (v/th) times its time derivative equals the feed minus the valve flow. -/
theorem linear_valve_exponential_pressure_satisfies_mole_balance (v th gg f pr d t pline : ℝ) (hv : 0 < v) (hth : 0 < th) (hgg : 0 < gg) (hf : 0 < f)
    (hpr : 0 < pr) (hd : 0 < d) (ht : 0 < t)
    (epline : pline = pr + f / gg + d * exp ((-gg) * th * t / v)) :
    v / th * deriv (fun t ↦ pr + f / gg + d * exp ((-gg) * th * t / v)) t = f - gg * (pline - pr) := by
  subst epline
  have hder : HasDerivAt (fun t ↦ pr + f / gg + d * exp ((-gg) * th * t / v)) _ t :=
    ((((hasDerivAt_id' _).const_mul ((-gg) * th)).div_const v).exp.const_mul d).const_add (pr + f / gg)
  rw [hder.deriv]
  field_simp
  ring

/-- For the exponentially relaxing line pressure pline with positive offset d, the flow through the linear valve exceeds the feed by gg·d·exp(−gg·th·t/v) at time t > 0. -/
theorem linear_valve_surge_flow_decays_exponentially (v th gg f pr d t pline : ℝ) (hv : 0 < v) (hth : 0 < th) (hgg : 0 < gg) (hf : 0 < f)
    (hpr : 0 < pr) (hd : 0 < d) (ht : 0 < t)
    (epline : pline = pr + f / gg + d * exp ((-gg) * th * t / v)) :
    gg * (pline - pr) - f = gg * d * exp ((-gg) * th * t / v) := by
  subst epline
  field_simp
  ring

/-- For a positive offset d and t > 0, let uu = d/(2·pf + d)·exp(−2·k·th·pf·t/v), with uu ≠ 1. Then the line pressure pq = pf·(1 + uu)/(1 − uu) satisfies the mole balance with a quadratic valve: (v/th) times its time derivative equals −k·(pq² − pf²). -/
theorem quadratic_valve_pressure_satisfies_mole_balance (v th d t k pf uu pq : ℝ) (hv : 0 < v) (hth : 0 < th) (hd : 0 < d) (ht : 0 < t)
    (hk : 0 < k) (hpf : 0 < pf) (hne : 1 - uu ≠ 0)
    (hne1 : 1 - d / (2 * pf + d) * exp ((-2) * k * th * pf * t / v) ≠ 0)
    (euu : uu = d / (2 * pf + d) * exp ((-2) * k * th * pf * t / v))
    (epq : pq = pf * (1 + uu) / (1 - uu)) :
    v / th * deriv (fun t ↦ pf * (1 + d / (2 * pf + d) * exp ((-2) * k * th * pf * t / v)) / (1 - d / (2 * pf + d) * exp ((-2) * k * th * pf * t / v))) t = (-k) * (pq ^ 2 - pf ^ 2) := by
  subst epq euu
  have hder : HasDerivAt (fun t ↦ pf * (1 + d / (2 * pf + d) * exp ((-2) * k * th * pf * t / v)) / (1 - d / (2 * pf + d) * exp ((-2) * k * th * pf * t / v))) _ t :=
    ((((((hasDerivAt_id' _).const_mul ((-2) * k * th * pf)).div_const v).exp.const_mul (d / (2 * pf + d))).const_add 1).const_mul pf).fun_div (((((hasDerivAt_id' _).const_mul ((-2) * k * th * pf)).div_const v).exp.const_mul (d / (2 * pf + d))).const_sub 1) hne1
  rw [hder.deriv]
  grind

end SurgeFlowFromAPrecursorLine
